import Mathlib

/-!
# Selectivity of ion etching of hafnium silicate over silicon

Ions of a single energy x and fixed flux g etch hafnium silicate (the oxide) and silicon, with threshold energies x1 < x2 respectively. The model rates are B1(√x − √x1) and B2(√x − √x2) above the respective thresholds, and zero otherwise; k = B1/B2. For x > x2, the selectivity is the oxide rate divided by the silicon rate. u, u1, u2 are the square roots of x, x1, x2; ua, ub are the square roots of two ion energies; s0 is a required selectivity.

In a track model, an ion enters with speed va, slows under linear drag with damping time ta (t is time since entry), and removes material with constant cross-section while above threshold. Entering above x2, it removes volume Va in oxide or Vb in silicon. A higher entry speed adds volume w in silicon and k·w in oxide.
-/

open Real

namespace SelectivityOfIonEtchingOfHafnium

/-- The ratio of the oxide rate B1(√x − √x1) to the silicon rate B2(√x − √x2) equals (B1/B2)[1 + (√x2 − √x1)/(√x − √x2)]. -/
theorem selectivity_above_both_thresholds (x x1 x2 B1 B2 : ℝ) (hx : 0 < x) (hx1 : 0 < x1) (hx2 : 0 < x2) (hB1 : 0 < B1)
    (hB2 : 0 < B2) (hne : B2 * (√x - √x2) ≠ 0) (hne1 : √x - √x2 ≠ 0) :
    B1 * (√x - √x1) / (B2 * (√x - √x2)) = B1 / B2 * (1 + (√x2 - √x1) / (√x - √x2)) := by
  field_simp
  ring

/-- The selectivity at ion energy ua² minus the selectivity at ion energy ub² equals k(u2 − u1)(ub − ua)/[(ua − u2)(ub − u2)]. -/
theorem selectivity_difference_between_two_energies (u1 u2 ua ub k : ℝ) (hu1 : 0 < u1) (hu2 : 0 < u2) (hua : 0 < ua) (hub : 0 < ub)
    (hk : 0 < k) (hne : ua - u2 ≠ 0) (hne1 : ub - u2 ≠ 0) (hne2 : (ua - u2) * (ub - u2) ≠ 0) :
    k * (ua - u1) / (ua - u2) - k * (ub - u1) / (ub - u2) = k * (u2 - u1) * (ub - ua) / ((ua - u2) * (ub - u2)) := by
  field_simp
  ring

/-- The derivative of the selectivity k(√x − √x1)/(√x − √x2) with respect to the ion energy x is −k(√x2 − √x1)/[2√x(√x − √x2)²]. -/
theorem selectivity_derivative_in_energy (x x1 x2 k : ℝ) (hx : 0 < x) (hx1 : 0 < x1) (hx2 : 0 < x2) (hk : 0 < k)
    (hne : √x - √x2 ≠ 0) (hne1 : 2 * √x * (√x - √x2) ^ 2 ≠ 0) :
    deriv (fun x ↦ k * (√x - √x1) / (√x - √x2)) x = (-k) * (√x2 - √x1) / (2 * √x * (√x - √x2) ^ 2) := by
  have hder : HasDerivAt (fun x ↦ k * (√x - √x1) / (√x - √x2)) _ x :=
    ((((hasDerivAt_id' _).sqrt (by positivity)).sub_const (√x1)).const_mul k).fun_div (((hasDerivAt_id' _).sqrt (by positivity)).sub_const (√x2)) hne
  rw [hder.deriv]
  field_simp
  ring

/-- The excess u² − u2² of the ion energy over the silicon threshold, multiplied by the excess of the selectivity over k, equals k(u2 − u1)(u + u2). -/
theorem excess_energy_times_excess_selectivity (u u1 u2 k : ℝ) (hu : 0 < u) (hu1 : 0 < u1) (hu2 : 0 < u2) (hk : 0 < k)
    (hne : u - u2 ≠ 0) :
    (u ^ 2 - u2 ^ 2) * (k * (u - u1) / (u - u2) - k) = k * (u2 - u1) * (u + u2) := by
  field_simp
  ring

/-- The selectivity expression k(u − u1)/(u − u2) takes the required value s0 at u = (s0·u2 − k·u1)/(s0 − k), provided s0 ≠ k and this u differs from u2. -/
theorem root_energy_giving_required_selectivity (u1 u2 k s0 : ℝ) (hu1 : 0 < u1) (hu2 : 0 < u2) (hk : 0 < k) (hs0 : 0 < s0)
    (hne : (s0 * u2 - k * u1) / (s0 - k) - u2 ≠ 0) (hne1 : s0 - k ≠ 0) :
    k * ((s0 * u2 - k * u1) / (s0 - k) - u1) / ((s0 * u2 - k * u1) / (s0 - k) - u2) = s0 := by
  grind

/-- At u = (s0·u2 − k·u1)/(s0 − k), the oxide rate expression B1(u − u1) equals its value at the silicon threshold, B1(u2 − u1), times s0/(s0 − k). -/
theorem oxide_rate_at_required_selectivity (u1 u2 B1 k s0 : ℝ) (hu1 : 0 < u1) (hu2 : 0 < u2) (hB1 : 0 < B1) (hk : 0 < k)
    (hs0 : 0 < s0) (hne : s0 - k ≠ 0) :
    B1 * ((s0 * u2 - k * u1) / (s0 - k) - u1) = B1 * (u2 - u1) * s0 / (s0 - k) := by
  field_simp
  ring

/-- The time derivative of the ion speed va·exp(−t/ta) is minus that speed divided by the damping time ta. -/
theorem exponential_speed_satisfies_linear_drag (t ta va : ℝ) (ht : 0 < t) (hta : 0 < ta) (hva : 0 < va) :
    deriv (fun t ↦ va * exp ((-t) / ta)) t = (-va) * exp ((-t) / ta) / ta := by
  have hder : HasDerivAt (fun t ↦ va * exp ((-t) / ta)) _ t :=
    ((hasDerivAt_id' _).fun_neg.div_const ta).exp.const_mul va
  rw [hder.deriv]
  ring

/-- The selectivity (Va + k·w)/(Vb + w) at the higher entry speed is the weighted mean of the former selectivity Va/Vb and of k, with weights Vb/(Vb + w) and w/(Vb + w). -/
theorem selectivity_at_higher_speed_is_weighted_mean (k w Va Vb : ℝ) (hk : 0 < k) (hw : 0 < w) (hVa : 0 < Va) (hVb : 0 < Vb) :
    (Va + k * w) / (Vb + w) = Vb / (Vb + w) * (Va / Vb) + w / (Vb + w) * k := by
  field_simp

/-- The ratio (x − x1)/(x − x2) of the ion's energies in excess of the two thresholds equals 1 + (x2 − x1)/(x − x2). This ratio is the energy-dependent factor of the selectivity when a constant drag force replaces the linear drag. -/
theorem excess_energy_ratio_for_constant_drag (x x1 x2 : ℝ) (hx : 0 < x) (hx1 : 0 < x1) (hx2 : 0 < x2) (hne : x - x2 ≠ 0) :
    (x - x1) / (x - x2) = 1 + (x2 - x1) / (x - x2) := by
  field_simp
  ring

/-- The derivative of the oxide rate B1(√x − √x1) with respect to the ion energy x, divided by the flux g, equals B1/(2g√x). -/
theorem oxide_rate_derivative_per_flux (x x1 B1 g : ℝ) (hx : 0 < x) (hx1 : 0 < x1) (hB1 : 0 < B1) (hg : 0 < g) :
    deriv (fun x ↦ B1 * (√x - √x1)) x / g = B1 / (2 * g * √x) := by
  have hder : HasDerivAt (fun x ↦ B1 * (√x - √x1)) _ x :=
    (((hasDerivAt_id' _).sqrt (by positivity)).sub_const (√x1)).const_mul B1
  rw [hder.deriv]
  ring

end SelectivityOfIonEtchingOfHafnium
